import Mathlib

/-!
# Onsager reaction field for exchange-coupled lattice spins

Spins on a lattice interact through H = −Σ Jᵢⱼ Sᵢ·Sⱼ, summed over ordered pairs i ≠ j. J(q) is the Fourier transform of Jᵢⱼ and is largest at q = Q. Onsager's premise subtracts a reaction field 2λ⟨Sᵢᶻ⟩ from the molecular field, which gives the susceptibility χ(q) = ch / (1 − 2 ch (jk − lam)). Here ch is the susceptibility of a free spin, lam is λ, jk is J(q) and jQ is J(Q).

Further, m0 is 1/(2 ch) + lam − jQ, k0 is the distance |q − Q|, and c0 is a constant with J(Q) − J(q) ≤ c0 k0² near Q.

For the face-centred cubic lattice with cubic edge a, x, y, z are the components of q times a/2, and cs = cos x + cos y + cos z. If the next-nearest-neighbour coupling is half the nearest-neighbour coupling J₁ > 0, then J(0) − J(q) = 2J₁(9 − cs²).
-/

open Real

namespace OnsagerReactionFieldForExchangeCoupled

/-- The denominator 1 − 2 ch (jk − lam) of the susceptibility equals 2 ch times the sum of m0 and jQ − jk, with m0 written out as 1/(2 ch) + lam − jQ. -/
theorem susceptibility_denominator_from_maximum_exchange (ch lam jk jQ : ℝ) (hch : 0 < ch) (hlam : 0 < lam) (hjk : 0 < jk) (hjQ : 0 < jQ) :
    1 - 2 * ch * (jk - lam) = 2 * ch * (1 / (2 * ch) + lam - jQ + jQ - jk) := by
  field_simp
  ring

/-- The derivative of ln(1 + c0 k0²/m0) / (2 c0) with respect to k0 is k0 / (m0 + c0 k0²), the radial integrand in the lower bound for the two-dimensional lattice sum. -/
theorem deriv_log_eq_two_dimensional_integrand (m0 c0 k0 : ℝ) (hm0 : 0 < m0) (hc0 : 0 < c0) (hk0 : 0 < k0) :
    deriv (fun k0 ↦ log (1 + c0 * k0 ^ 2 / m0) / (2 * c0)) k0 = k0 / (m0 + c0 * k0 ^ 2) := by
  have hder : HasDerivAt (fun k0 ↦ log (1 + c0 * k0 ^ 2 / m0) / (2 * c0)) _ k0 :=
    ((((((hasDerivAt_id' _).fun_pow 2).const_mul c0).div_const m0).const_add 1).log (by positivity)).div_const (2 * c0)
  rw [hder.deriv]
  field_simp
  ring

/-- The factor 1/(9 − cs²) in the face-centred cubic lattice sum is one sixth of the sum of 1/(3 − cs) and 1/(3 + cs), wherever the denominators are nonzero. -/
theorem fcc_lattice_sum_partial_fractions (x y z cs : ℝ) (hx : 0 < x) (hy : 0 < y) (hz : 0 < z) (hne : 9 - cs ^ 2 ≠ 0)
    (hne1 : 3 - cs ≠ 0) (hne2 : 3 + cs ≠ 0) (ecs : cs = cos x + cos y + cos z) :
    1 / (9 - cs ^ 2) = (1 / (3 - cs) + 1 / (3 + cs)) / 6 := by
  subst ecs
  field_simp
  ring

end OnsagerReactionFieldForExchangeCoupled
